import Mathlib

/-!
# The bond-charge potential: electrostatic coefficient and equilibrium bond length

In the bond-charge model of a diamond-structure crystal, each bond is a neutral unit with a charge −qe at its midpoint and +qe/2 at each end, where e is the elementary charge and q a fixed number. Interactions between units are left out. The bond energy has the Borkman–Parr form W(r) = W₀ + W₁/r + W₂/r², where r is the bond length and W₀ a constant. The term W₁/r, with W₁ < 0, is the electrostatic energy of the unit. The term W₂/r², with W₂ > 0, is the kinetic energy of the bond charge, modelled by a one-dimensional box of length proportional to r.

In the theorems, r is the bond length, w1 = −W₁ is the positive magnitude of the electrostatic coefficient, and w2 = W₂. In the Coulomb sum, the common factor q²e²/(4πε₀) is omitted.
-/

open Real

namespace TheBondChargePotentialElectrostaticCoefficient

/-- The repulsion between the two end charges, a distance r apart, and their two attractions to the midpoint charge, each at distance r/2, sum to −(7/4)/r, with the factor q²e²/(4πε₀) omitted. -/
theorem bond_unit_coulomb_sum_eq_neg_seven_fourths_div_length (r : ℝ) (hr : 0 < r) :
    1 / 2 * (1 / 2) / r + 2 * (1 / 2) * (-1) / (r / 2) = (-(7 / 4)) / r := by
  ring

/-- For positive w1 and w2, the derivatives with respect to r of the electrostatic energy −w1/r and the kinetic energy w2/r² are equal and opposite at the bond length r = 2·w2/w1, that is, at −2W₂/W₁. -/
theorem electrostatic_and_kinetic_forces_balance_at_equilibrium_length (w1 w2 : ℝ) (hw1 : 0 < w1) (hw2 : 0 < w2) :
    deriv (fun r ↦ (-w1) / r) (2 * w2 / w1) = -deriv (fun r ↦ w2 / r ^ 2) (2 * w2 / w1) := by
  have hder1 : HasDerivAt (fun r ↦ (-w1) / r) _ (2 * w2 / w1) :=
    (hasDerivAt_const _ (-w1)).fun_div (hasDerivAt_id' _) (by positivity)
  have hder2 : HasDerivAt (fun r ↦ w2 / r ^ 2) _ (2 * w2 / w1) :=
    (hasDerivAt_const _ w2).fun_div ((hasDerivAt_id' _).fun_pow 2) (by positivity)
  rw [hder1.deriv, hder2.deriv]
  grind

end TheBondChargePotentialElectrostaticCoefficient
